import Mathlib

/-!
# A Shockley partial dislocation held by weak point obstacles

A Shockley partial lies along x and advances along y, with constant line tension Ts, driven by a net force Fs per unit length. It moves quasi-statically, without lattice friction or thermal activation. For small slopes, its shape obeys Ts·y″ = −Fs between obstacles, and the load on an obstacle is Ts times the slope jump (right minus left). An obstacle lets go when its load reaches its strength fs.

Unbreakable anchors sit at (−L, 0) and (L, 0), so L is half their separation. With an obstacle at the origin, the line forms two arcs, Fs·|x|(L − |x|)/(2Ts). After release it moves toward the single arc Fs(L² − x²)/(2Ts), and may meet a new obstacle at (u·L, y0). All derivatives are with respect to x. The comments write R = Ts/Fs for the arcs' radius of curvature and β = fs/(2Ts).
-/

open Real

namespace AShockleyPartialDislocationHeldBy

/-- The load on the obstacle at the origin, Ts times the slope jump between the two arcs that meet there, equals Fs·L. -/
theorem load_on_middle_obstacle (L Fs Ts : ℝ) (hL : 0 < L) (hFs : 0 < Fs) (hTs : 0 < Ts) :
    Ts * (deriv (fun x ↦ Fs * x * (L - x) / (2 * Ts)) 0 - deriv (fun x ↦ (-Fs) * x * (L + x) / (2 * Ts)) 0) = Fs * L := by
  have hder1 : HasDerivAt (fun x ↦ Fs * x * (L - x) / (2 * Ts)) _ 0 :=
    (((hasDerivAt_id' _).const_mul Fs).fun_mul ((hasDerivAt_id' _).const_sub L)).div_const (2 * Ts)
  have hder2 : HasDerivAt (fun x ↦ (-Fs) * x * (L + x) / (2 * Ts)) _ 0 :=
    (((hasDerivAt_id' _).const_mul (-Fs)).fun_mul ((hasDerivAt_id' _).const_add L)).div_const (2 * Ts)
  rw [hder1.deriv, hder2.deriv]
  field_simp
  ring

/-- The single arc between the anchors minus the right-hand arc of the pinned line equals Fs·L(L − x)/(2Ts), which is linear in x. -/
theorem gap_between_arcs_is_linear (x L Fs Ts : ℝ) (hL : 0 < L) (hFs : 0 < Fs) (hTs : 0 < Ts) :
    Fs * (L ^ 2 - x ^ 2) / (2 * Ts) - Fs * x * (L - x) / (2 * Ts) = Fs * L * (L - x) / (2 * Ts) := by
  ring

/-- At the release spacing L = fs/Fs, the gap height at the origin, Fs·L²/(2Ts), equals fs²/(2Ts·Fs). -/
theorem gap_height_at_release_spacing (Fs Ts fs : ℝ) (hFs : 0 < Fs) (hTs : 0 < Ts) (hfs : 0 < fs) :
    Fs * (fs / Fs) ^ 2 / (2 * Ts) = fs ^ 2 / (2 * Ts * Fs) := by
  field_simp

/-- For the two arcs joining the anchors to an obstacle at (u·L, y0), with u > 0, u ≠ 1 and y0 > 0, Ts times the slope jump at the obstacle equals Fs·L(1 − y0/y₂). Here y₂ = Fs(L² − (u·L)²)/(2Ts) is the height of the single arc at x = u·L. -/
theorem load_on_new_obstacle (L Fs Ts y0 u : ℝ) (hL : 0 < L) (hFs : 0 < Fs) (hTs : 0 < Ts) (hy0 : 0 < y0) (hu : 0 < u)
    (hne : L - u * L ≠ 0) (hne1 : Fs * (L ^ 2 - (u * L) ^ 2) / (2 * Ts) ≠ 0) :
    Ts * (deriv (fun x ↦ y0 * (L - x) / (L - u * L) + Fs * (x - u * L) * (L - x) / (2 * Ts)) (u * L) - deriv (fun x ↦ y0 * (x + L) / (L + u * L) + Fs * (x + L) * (u * L - x) / (2 * Ts)) (u * L)) = Fs * L * (1 - y0 / (Fs * (L ^ 2 - (u * L) ^ 2) / (2 * Ts))) := by
  have hder1 : HasDerivAt (fun x ↦ y0 * (L - x) / (L - u * L) + Fs * (x - u * L) * (L - x) / (2 * Ts)) _ (u * L) :=
    ((((hasDerivAt_id' _).const_sub L).const_mul y0).div_const (L - u * L)).fun_add (((((hasDerivAt_id' _).sub_const (u * L)).const_mul Fs).fun_mul ((hasDerivAt_id' _).const_sub L)).div_const (2 * Ts))
  have hder2 : HasDerivAt (fun x ↦ y0 * (x + L) / (L + u * L) + Fs * (x + L) * (u * L - x) / (2 * Ts)) _ (u * L) :=
    ((((hasDerivAt_id' _).add_const L).const_mul y0).div_const (L + u * L)).fun_add (((((hasDerivAt_id' _).add_const L).const_mul Fs).fun_mul ((hasDerivAt_id' _).const_sub (u * L))).div_const (2 * Ts))
  rw [hder1.deriv, hder2.deriv]
  grind

/-- With x measured in units of fs/Fs and y in units of fs²/(2Ts·Fs), the slope jump at release, fs/Ts, becomes 2. -/
theorem scaled_slope_jump_at_release_is_two (Fs Ts fs : ℝ) (hFs : 0 < Fs) (hTs : 0 < Ts) (hfs : 0 < fs) :
    fs / Ts * (fs / Fs) / (fs ^ 2 / (2 * Ts * Fs)) = 2 := by
  field_simp

/-- The quantity 4R²β³ equals fs³/(2Ts·Fs²), the small-slope expression for the area swept after a release. -/
theorem swept_area_in_terms_of_radius_and_beta (Fs Ts fs : ℝ) (hFs : 0 < Fs) (hTs : 0 < Ts) (hfs : 0 < fs) :
    4 * (Ts / Fs) ^ 2 * (fs / (2 * Ts)) ^ 3 = fs ^ 3 / (2 * Ts * Fs ^ 2) := by
  field_simp
  ring

/-- The single arc has slope 2β at x = −fs/Fs, which is the position of the left anchor when L is the release spacing. -/
theorem single_arc_slope_equals_two_beta (L Fs Ts fs : ℝ) (hL : 0 < L) (hFs : 0 < Fs) (hTs : 0 < Ts) (hfs : 0 < fs) :
    deriv (fun x ↦ Fs * (L ^ 2 - x ^ 2) / (2 * Ts)) ((-fs) / Fs) = 2 * (fs / (2 * Ts)) := by
  have hder : HasDerivAt (fun x ↦ Fs * (L ^ 2 - x ^ 2) / (2 * Ts)) _ ((-fs) / Fs) :=
    ((((hasDerivAt_id' _).fun_pow 2).const_sub (L ^ 2)).const_mul Fs).div_const (2 * Ts)
  rw [hder.deriv]
  grind

end AShockleyPartialDislocationHeldBy
